import Mathlib

/-!
# A released film under surface stress: displacement field and (111) biaxial modulus

A thin, unsupported film is strained and curled by uniform surface stresses on its faces. Its interior is homogeneous and linearly elastic, and strains and deflection are small. An equal biaxial stress σ produces the in-plane strain σ/M and the normal strain −ets·σ/M, where M is the biaxial modulus and ets is taken positive.

The coordinates xs and ys lie in the plane, and z is the height above the mid-plane. With mid-plane strain es and curvature ks, the in-plane strain is es − ks·z. The displacements along xs and z are u_x = (es − ks·z)·xs and u_z = ks·(xs² + ys²)/2 − ets·(es·z − ks·z²/2).

For a cubic crystal with [111] along z, Ks is the bulk modulus (C₁₁ + 2C₁₂)/3 and Gs is the shear constant C₄₄, both positive. Hooke's law gives 1/M = 2/(9·Ks) + 1/(6·Gs).
-/

open Real

namespace AReleasedFilmUnderSurfaceStress

/-- The displacement field satisfies ∂u_z/∂xs = −∂u_x/∂z, so its xz shear strain is zero. -/
theorem xz_shear_strain_vanishes (z es ks xs ys ets : ℝ) (hets : 0 < ets) :
    deriv (fun xs ↦ ks * (xs ^ 2 + ys ^ 2) / 2 - ets * (es * z - ks * z ^ 2 / 2)) xs = -deriv (fun z ↦ (es - ks * z) * xs) z := by
  have hder1 : HasDerivAt (fun xs ↦ ks * (xs ^ 2 + ys ^ 2) / 2 - ets * (es * z - ks * z ^ 2 / 2)) _ xs :=
    (((((hasDerivAt_id' _).fun_pow 2).add_const (ys ^ 2)).const_mul ks).div_const 2).sub_const (ets * (es * z - ks * z ^ 2 / 2))
  have hder2 : HasDerivAt (fun z ↦ (es - ks * z) * xs) _ z :=
    (((hasDerivAt_id' _).const_mul ks).const_sub es).mul_const xs
  rw [hder1.deriv, hder2.deriv]
  ring

/-- The normal strain ∂u_z/∂z equals −ets times the in-plane strain es − ks·z. -/
theorem normal_strain_eq_neg_ratio_mul_in_plane_strain (z es ks xs ys ets : ℝ) (hets : 0 < ets) :
    deriv (fun z ↦ ks * (xs ^ 2 + ys ^ 2) / 2 - ets * (es * z - ks * z ^ 2 / 2)) z = (-ets) * (es - ks * z) := by
  have hder : HasDerivAt (fun z ↦ ks * (xs ^ 2 + ys ^ 2) / 2 - ets * (es * z - ks * z ^ 2 / 2)) _ z :=
    ((((hasDerivAt_id' _).const_mul es).fun_sub ((((hasDerivAt_id' _).fun_pow 2).const_mul ks).div_const 2)).const_mul ets).const_sub (ks * (xs ^ 2 + ys ^ 2) / 2)
  rw [hder.deriv]
  ring

/-- The reciprocal of the (111) biaxial compliance 2/(9·Ks) + 1/(6·Gs) is the modulus M = 18·Ks·Gs/(3·Ks + 4·Gs). -/
theorem biaxial_modulus_111_from_compliance (Ks Gs : ℝ) (hKs : 0 < Ks) (hGs : 0 < Gs) :
    1 / (2 / (9 * Ks) + 1 / (6 * Gs)) = 18 * Ks * Gs / (3 * Ks + 4 * Gs) := by
  field_simp
  ring

/-- At fixed bulk modulus Ks, the logarithmic sensitivity Gs·∂(ln M)/∂Gs of the (111) biaxial modulus to the shear constant equals 1 − 4·Gs/(3·Ks + 4·Gs). -/
theorem biaxial_modulus_log_sensitivity_to_shear_constant (Ks Gs : ℝ) (hKs : 0 < Ks) (hGs : 0 < Gs) :
    Gs * deriv (fun Gs ↦ log (18 * Ks * Gs / (3 * Ks + 4 * Gs))) Gs = 1 - 4 * Gs / (3 * Ks + 4 * Gs) := by
  have hder : HasDerivAt (fun Gs ↦ log (18 * Ks * Gs / (3 * Ks + 4 * Gs))) _ Gs :=
    (((hasDerivAt_id' _).const_mul (18 * Ks)).fun_div (((hasDerivAt_id' _).const_mul 4).const_add (3 * Ks)) (by positivity)).log (by positivity)
  rw [hder.deriv]
  field_simp

end AReleasedFilmUnderSurfaceStress
